import Mathlib

/-!
# Substrate loss in thermal oxide desorption from GaAs: oxide composition and temperature

In this model, heating removes a Ga₂O₃ layer from GaAs by Ga₂O₃ + 4 GaAs → 3 Ga₂O + 2 As₂, consuming a substrate thickness d₀. Under changed conditions, λ is the substrate loss divided by d₀.

First, a mole fraction xs of the oxide is As₂O₃, at unchanged thickness and molar volume. A fraction qs of this As₂O₃ evaporates; the rest consumes 6 GaAs per formula unit.

Second, pure Ga₂O₃ also consumes a constant gallium flux, expressed as an equivalent GaAs growth rate r. The substrate reaction alone would clear the oxide at a constant rate in the time τ = τ₀·exp[(E/k_B)(1/T − 1/T₀)], with activation energy E, Boltzmann constant k_B and reference temperature T₀. The two removal rates add, giving λ = 1/(1 + rτ/d₀). Here ts is the temperature T, es = E/k_B and ys = (rτ₀/d₀)·exp(−E/(k_B·T₀)), so ys·exp(es/ts) = rτ/d₀.
-/

open Real

namespace SubstrateLossInThermalOxideDesorption

/-- The mean number of GaAs units consumed per unit of mixed oxide, 4(1 − xs) + 6·xs·(1 − qs), divided by the 4 units consumed for pure Ga₂O₃, equals 1 + xs·(1 − 3·qs)/2. -/
theorem relative_loss_with_arsenic_oxide (xs qs : ℝ) (hxs : 0 < xs) (hqs : 0 < qs) :
    (4 * (1 - xs) + 6 * xs * (1 - qs)) / 4 = 1 + xs * (1 - 3 * qs) / 2 := by
  ring

/-- For positive ys, es and ts, the logarithm of the relative loss under a gallium flux, λ = 1/(1 + ys·exp(es/ts)), has the derivative (1 − λ)·es/ts² with respect to the temperature ts, at fixed ys and es. -/
theorem temperature_derivative_of_log_relative_loss_under_gallium_flux (ys es ts : ℝ) (hys : 0 < ys) (hes : 0 < es) (hts : 0 < ts) :
    deriv (fun ts ↦ log (1 / (1 + ys * exp (es / ts)))) ts = (1 - 1 / (1 + ys * exp (es / ts))) * es / ts ^ 2 := by
  have hder : HasDerivAt (fun ts ↦ log (1 / (1 + ys * exp (es / ts)))) _ ts :=
    ((hasDerivAt_const _ 1).fun_div ((((hasDerivAt_const _ es).fun_div (hasDerivAt_id' _) (by positivity)).exp.const_mul ys).const_add 1) (by positivity)).log (by positivity)
  rw [hder.deriv]
  field_simp
  ring

end SubstrateLossInThermalOxideDesorption
